import Mathlib

/-!
# Stokes flow past a sphere with stick or slip, and zero flux at Boltzmann equilibrium

A sphere of radius a moves with speed v along the polar axis through an incompressible Newtonian liquid of viscosity eta, in steady, inertia-free flow. With r the distance from its centre and th the polar angle, the trial flow with coefficients A, B has radial velocity u_r = cos(th)·(2A/r − 2B/r³), polar velocity u_θ = −sin(th)·(A/r + B/r³) and pressure ps0. Its normal and tangential stresses are srr and srt. At the surface, the normal velocities of liquid and sphere agree, and either the tangential velocities agree (stick) or the tangential stress vanishes (slip).

For overdamped diffusion along the coordinate z, kT is the thermal energy, fr the friction coefficient, Wpot a harmonic potential of stiffness k, and nB the unnormalized Boltzmann density. The variables r, th, z, a, v, eta, kT, fr and k are taken positive.
-/

open Real

namespace StokesFlowPastASphereWith

/-- For positive A and B and the pressure ps0 = 2·eta·A·cos(th)/r², the normal stress −ps0 + 2·eta·∂u_r/∂r of the trial flow equals eta·cos(th)·(−6A/r² + 12B/r⁴). -/
theorem normal_stress_of_trial_flow (r th eta A B ps0 srr : ℝ) (hr : 0 < r) (hth : 0 < th) (heta : 0 < eta) (hA : 0 < A)
    (hB : 0 < B) (eps0 : ps0 = 2 * eta * A * cos th / r ^ 2)
    (esrr : srr = (-ps0) + 2 * eta * deriv (fun r ↦ cos th * (2 * A / r - 2 * B / r ^ 3)) r) :
    srr = eta * cos th * ((-6) * A / r ^ 2 + 12 * B / r ^ 4) := by
  subst esrr eps0
  have hder : HasDerivAt (fun r ↦ cos th * (2 * A / r - 2 * B / r ^ 3)) _ r :=
    (((hasDerivAt_const _ (2 * A)).fun_div (hasDerivAt_id' _) (by positivity)).fun_sub ((hasDerivAt_const _ (2 * B)).fun_div ((hasDerivAt_id' _).fun_pow 3) (by positivity))).const_mul (cos th)
  rw [hder.deriv]
  field_simp
  ring

/-- For positive A and B, the tangential stress eta·[r·∂(u_θ/r)/∂r + (1/r)·∂u_r/∂th] of the trial flow equals 6·eta·B·sin(th)/r⁴. -/
theorem tangential_stress_of_trial_flow (r th eta A B srt : ℝ) (hr : 0 < r) (hth : 0 < th) (heta : 0 < eta) (hA : 0 < A)
    (hB : 0 < B)
    (esrt : srt = eta * (r * deriv (fun r ↦ (-sin th) * (A / r + B / r ^ 3) / r) r + deriv (fun th ↦ cos th * (2 * A / r - 2 * B / r ^ 3)) th / r)) :
    srt = 6 * eta * B * sin th / r ^ 4 := by
  subst esrt
  have hder1 : HasDerivAt (fun r ↦ (-sin th) * (A / r + B / r ^ 3) / r) _ r :=
    ((((hasDerivAt_const _ A).fun_div (hasDerivAt_id' _) (by positivity)).fun_add ((hasDerivAt_const _ B).fun_div ((hasDerivAt_id' _).fun_pow 3) (by positivity))).const_mul (-sin th)).fun_div (hasDerivAt_id' _) (by positivity)
  have hder2 : HasDerivAt (fun th ↦ cos th * (2 * A / r - 2 * B / r ^ 3)) _ th :=
    (hasDerivAt_id' _).cos.mul_const (2 * A / r - 2 * B / r ^ 3)
  rw [hder1.deriv, hder2.deriv]
  field_simp
  ring

/-- With the stick coefficients A = 3va/4 and B = va³/4, the radial velocity of the liquid at r = a equals v·cos(th), the normal velocity of the sphere's surface. -/
theorem stick_flow_matches_normal_velocity (th a v : ℝ) (hth : 0 < th) (ha : 0 < a) (hv : 0 < v) :
    cos th * (2 * (3 * v * a / 4) / a - 2 * (v * a ^ 3 / 4) / a ^ 3) = v * cos th := by
  field_simp
  ring

/-- With the stick coefficients A = 3va/4 and B = va³/4, the polar velocity of the liquid at r = a equals −v·sin(th), the tangential velocity of the sphere's surface. -/
theorem stick_flow_matches_tangential_velocity (th a v : ℝ) (hth : 0 < th) (ha : 0 < a) (hv : 0 < v) :
    (-sin th) * (3 * v * a / 4 / a + v * a ^ 3 / 4 / a ^ 3) = (-v) * sin th := by
  field_simp
  ring

/-- With the slip coefficients A = va/2 and B = 0, the radial velocity of the liquid at r = a equals v·cos(th), the normal velocity of the sphere's surface. -/
theorem slip_flow_matches_normal_velocity (th a v : ℝ) (hth : 0 < th) (ha : 0 < a) (hv : 0 < v) :
    cos th * (2 * (v * a / 2) / a - 2 * 0 / a ^ 3) = v * cos th := by
  field_simp
  ring

/-- With the slip coefficients A = va/2 and B = 0, the tangential stress of the trial flow vanishes at r = a. -/
theorem slip_flow_has_zero_tangential_stress_at_surface (th a eta v : ℝ) (hth : 0 < th) (ha : 0 < a) (heta : 0 < eta) (hv : 0 < v) :
    eta * (a * deriv (fun r ↦ (-sin th) * (v * a / 2 / r + 0 / r ^ 3) / r) a + deriv (fun th ↦ cos th * (2 * (v * a / 2) / a - 2 * 0 / a ^ 3)) th / a) = 0 := by
  have hder1 : HasDerivAt (fun r ↦ (-sin th) * (v * a / 2 / r + 0 / r ^ 3) / r) _ a :=
    ((((hasDerivAt_const _ (v * a / 2)).fun_div (hasDerivAt_id' _) (by positivity)).fun_add ((hasDerivAt_const _ 0).fun_div ((hasDerivAt_id' _).fun_pow 3) (by positivity))).const_mul (-sin th)).fun_div (hasDerivAt_id' _) (by positivity)
  have hder2 : HasDerivAt (fun th ↦ cos th * (2 * (v * a / 2) / a - 2 * 0 / a ^ 3)) _ th :=
    (hasDerivAt_id' _).cos.mul_const (2 * (v * a / 2) / a - 2 * 0 / a ^ 3)
  rw [hder1.deriv, hder2.deriv]
  field_simp
  ring

/-- In the potential Wpot = k·z²/2, with diffusion coefficient kT/fr, the diffusive flux −(kT/fr)·dnB/dz and the drift flux −(nB/fr)·dWpot/dz of the Boltzmann density nB = exp(−Wpot/kT) sum to zero. -/
theorem boltzmann_flux_vanishes_in_harmonic_potential (z kT fr k Wpot nB : ℝ) (hz : 0 < z) (hkT : 0 < kT) (hfr : 0 < fr) (hk : 0 < k)
    (eWpot : Wpot = k * z ^ 2 / 2) (enB : nB = exp ((-Wpot) / kT)) :
    (-(kT / fr)) * deriv (fun z ↦ exp ((-(k * z ^ 2 / 2)) / kT)) z - nB * deriv (fun z ↦ k * z ^ 2 / 2) z / fr = 0 := by
  subst enB eWpot
  have hder1 : HasDerivAt (fun z ↦ exp ((-(k * z ^ 2 / 2)) / kT)) _ z :=
    (((((hasDerivAt_id' _).fun_pow 2).const_mul k).div_const 2).fun_neg.div_const kT).exp
  have hder2 : HasDerivAt (fun z ↦ k * z ^ 2 / 2) _ z :=
    (((hasDerivAt_id' _).fun_pow 2).const_mul k).div_const 2
  rw [hder1.deriv, hder2.deriv]
  field_simp
  ring

end StokesFlowPastASphereWith
